import Mathlib

/-!
# Logarithmic slopes of the SiO pressure over silicon and over silicon dioxide

An ideal gas containing SiO and O₂ is in equilibrium at fixed temperature T with pure condensed Si or SiO₂, whose chemical potentials are independent of pressure. The variable x is the oxygen pressure divided by the standard pressure p°, and y = p(SiO)/p°. Let G₁ and G₂ be the standard molar Gibbs energies of Si + ½ O₂ → SiO(gas) and Si + O₂ → SiO₂, and R the gas constant.

Over silicon, equilibrium gives y = A√x with A = exp(−G₁/(RT)). Over the dioxide, equilibrium of SiO₂ → SiO(gas) + ½ O₂ gives y = B/√x with B = exp((G₂ − G₁)/(RT)). The theorems take these two expressions as given. In them, log is the natural logarithm and deriv is the derivative with respect to x, so x · d(ln y)/dx is the logarithmic slope d(ln y)/d(ln x).
-/

open Real

namespace LogarithmicSlopesOfTheSioPressure

/-- For positive x and A, the SiO pressure over silicon, y = A√x, has logarithmic slope +1/2 with respect to the oxygen pressure x. -/
theorem sio_pressure_log_slope_over_silicon_eq_half (x A : ℝ) (hx : 0 < x) (hA : 0 < A) :
    x * deriv (fun x ↦ log (A * √x)) x = 1 / 2 := by
  have hder : HasDerivAt (fun x ↦ log (A * √x)) _ x :=
    (((hasDerivAt_id' _).sqrt (by positivity)).const_mul A).log (by positivity)
  rw [hder.deriv]
  grind

/-- For positive x and B, the SiO pressure over silicon dioxide, y = B/√x, has logarithmic slope −1/2 with respect to the oxygen pressure x. -/
theorem sio_pressure_log_slope_over_dioxide_eq_neg_half (x B : ℝ) (hx : 0 < x) (hB : 0 < B) :
    x * deriv (fun x ↦ log (B / √x)) x = (-1) / 2 := by
  have hder : HasDerivAt (fun x ↦ log (B / √x)) _ x :=
    ((hasDerivAt_const _ B).fun_div ((hasDerivAt_id' _).sqrt (by positivity)) (by positivity)).log (by positivity)
  rw [hder.deriv]
  field_simp
  rw [Real.sq_sqrt (by positivity)]
  ring

end LogarithmicSlopesOfTheSioPressure
